import Mathlib

/-!
# Write energy and thermal noise in spin-torque switching

A rectangular current pulse reverses a magnetic free layer, treated as a uniaxial macrospin. The current is 1 + r times the critical current, with r > 0. Without thermal noise during the pulse, the angle θ from the initial easy direction is taken to obey dθ/dt = rθ/τ up to π/2, where τ is the damping time. At a fixed small error probability the pulse duration is then proportional to 1/r, and the Joule heat in a constant resistance to (1 + r)²/r.

With isotropic thermal noise of current-independent strength added, sn is the mean of θ² at the time x after the start of the pulse, with x in units of τ. The thermal stability d is the energy barrier divided by kB T, and the mean of θ² at the start is 1/d.
-/

open Real

namespace WriteEnergyAndThermalNoiseIn

/-- The current-dependent factor (1 + r)²/r of the noise-free write energy at fixed error has the derivative (1 + r)(r − 1)/r² with respect to r. -/
theorem deriv_write_energy_factor (r : ℝ) (hr : 0 < r) :
    deriv (fun r ↦ (1 + r) ^ 2 / r) r = (1 + r) * (r - 1) / r ^ 2 := by
  have hder : HasDerivAt (fun r ↦ (1 + r) ^ 2 / r) _ r :=
    (((hasDerivAt_id' _).const_add 1).fun_pow 2).fun_div (hasDerivAt_id' _) (by positivity)
  rw [hder.deriv]
  ring

/-- The mean square angle sn = ((1 + r) exp(2rx) − 1)/(rd) satisfies the growth equation with thermal noise: its derivative with respect to x is 2r·sn + 2/d. -/
theorem mean_sq_angle_satisfies_noisy_growth_equation (d r x sn : ℝ) (hd : 0 < d) (hr : 0 < r) (hx : 0 < x)
    (esn : sn = ((1 + r) * exp (2 * r * x) - 1) / (r * d)) :
    deriv (fun x ↦ ((1 + r) * exp (2 * r * x) - 1) / (r * d)) x = 2 * r * sn + 2 / d := by
  subst esn
  have hder : HasDerivAt (fun x ↦ ((1 + r) * exp (2 * r * x) - 1) / (r * d)) _ x :=
    ((((hasDerivAt_id' _).const_mul (2 * r)).exp.const_mul (1 + r)).sub_const 1).div_const (r * d)
  rw [hder.deriv]
  field_simp
  ring

end WriteEnergyAndThermalNoiseIn
